import Mathlib

/-!
# Step pull-in of an undamped parallel-plate actuator

A rigid plate of area A and mass m is held by a linear spring k at a gap g from a fixed parallel electrode in vacuum. It starts at rest at the full gap, and a constant voltage V is switched on as an ideal step. There is no damping, and fringing fields are neglected.

The symbol u is the plate's displacement from its rest position towards the electrode, divided by g. The symbol b is the dimensionless drive ε₀AV²/(kg³). With time τ = t√(k/m), the net force divided by kg is b/(2(1 − u)²) − u, and the energy balance gives the squared scaled speed (du/dτ)² = bu/(1 − u) − u².
-/

open Real

namespace StepPullInOfAnUndamped

/-- The drive at which the spring and electrostatic forces balance at travel u is 2u(1 − u)². Its derivative with respect to u is 2(1 − u)(1 − 3u). -/
theorem deriv_equilibrium_drive (u : ℝ) (hu : 0 < u) :
    deriv (fun u ↦ 2 * u * (1 - u) ^ 2) u = 2 * (1 - u) * (1 - 3 * u) := by
  have hder : HasDerivAt (fun u ↦ 2 * u * (1 - u) ^ 2) _ u :=
    ((hasDerivAt_id' _).const_mul 2).fun_mul (((hasDerivAt_id' _).const_sub 1).fun_pow 2)
  rw [hder.deriv]
  ring

/-- The derivative of the squared scaled speed with respect to the travel u, at fixed drive, is twice the scaled net force on the plate. -/
theorem deriv_speed_sq_eq_two_mul_net_force (u b : ℝ) (hu : 0 < u) (hb : 0 < b) (hne : 1 - u ≠ 0) (hne1 : 2 * (1 - u) ^ 2 ≠ 0) :
    deriv (fun u ↦ b * u / (1 - u) - u ^ 2) u = 2 * (b / (2 * (1 - u) ^ 2) - u) := by
  have hder : HasDerivAt (fun u ↦ b * u / (1 - u) - u ^ 2) _ u :=
    (((hasDerivAt_id' _).const_mul b).fun_div ((hasDerivAt_id' _).const_sub 1) hne).fun_sub ((hasDerivAt_id' _).fun_pow 2)
  rw [hder.deriv]
  field_simp
  ring

/-- The squared scaled speed can be written as a single fraction whose numerator contains the factor b − u(1 − u). -/
theorem speed_sq_eq_single_fraction (u b : ℝ) (hu : 0 < u) (hb : 0 < b) (hne : 1 - u ≠ 0) :
    b * u / (1 - u) - u ^ 2 = u * (b - u * (1 - u)) / (1 - u) := by
  field_simp

/-- If the drive is b = u(1 − u), for which the squared speed vanishes at travel u, the scaled net force there equals −u(1 − 2u)/(2(1 − u)). -/
theorem net_force_at_zero_speed_drive (u : ℝ) (hu : 0 < u) (hne : 2 * (1 - u) ^ 2 ≠ 0) (hne1 : 2 * (1 - u) ≠ 0) :
    u * (1 - u) / (2 * (1 - u) ^ 2) - u = (-u) * (1 - 2 * u) / (2 * (1 - u)) := by
  grind

/-- For the drive b = 1/4, the squared scaled speed equals u(1/2 − u)²/(1 − u). -/
theorem speed_sq_at_drive_one_quarter (u : ℝ) (hu : 0 < u) (hne : 4 * (1 - u) ≠ 0) (hne1 : 1 - u ≠ 0) :
    u / (4 * (1 - u)) - u ^ 2 = u * (1 / 2 - u) ^ 2 / (1 - u) := by
  field_simp
  ring

/-- For the drive b = 1/4, the static equilibrium condition reads u(1 − u)² − 1/8 = 0. Its left side factors into u − 1/2 and a quadratic in u. -/
theorem equilibrium_condition_factored_at_drive_one_quarter (u : ℝ) (hu : 0 < u) :
    u * (1 - u) ^ 2 - 1 / 8 = (u - 1 / 2) * (u ^ 2 - 3 * u / 2 + 1 / 4) := by
  ring

end StepPullInOfAnUndamped
